import Mathlib

/-!
# Thermally activated jumps in a cylindrical thermal spike

Heat Fs per unit length is deposited at t = 0 on a straight line (an ion track) in an infinite, homogeneous, isotropic medium at zero temperature, with constant conductivity Ks and volumetric heat capacity Cs. With D = Ks/Cs, the temperature at distance r from the line is T = Fs/(4π·Ks·t)·exp(−r²/(4Dt)). Jumps occur at the rate Aa·exp(−Qs/(kb·T)) per volume and time without affecting the medium; Aa is the prefactor, Qs the activation energy and kb Boltzmann's constant.

The axis cools to Qs/kb at time τ = kb·Fs/(4π·Ks·Qs), when the profile's 1/e radius R satisfies R² = kb·Fs/(π·Cs·Qs). The reduced variables are ss = t/τ and u = r²/(4Dt). Further, th is a temperature threshold, xi = Qs/(kb·θ) is the reduced inverse of a temperature θ, and aa is the 1/e radius of a Gaussian initial temperature profile carrying the same heat Fs.
-/

open Real

namespace ThermallyActivatedJumpsInACylindrical

/-- For the temperature T of the line spike at time t = ss·τ, the ratio Qs/(kb·T) equals ss·exp(u). -/
theorem arrhenius_exponent_in_reduced_variables (Fs Ks Qs kb ss u : ℝ) (hFs : 0 < Fs) (hKs : 0 < Ks) (hQs : 0 < Qs) (hkb : 0 < kb)
    (hss : 0 < ss) (hu : 0 < u) :
    Qs / (kb * Fs / (4 * π * Ks * (ss * kb * Fs / (4 * π * Ks * Qs))) * exp (-u)) = ss * exp u := by
  simp only [Real.exp_add, Real.exp_sub, Real.exp_neg]
  field_simp

/-- The expression Aa·πR²·τ/2 for the number of jumps per unit track length equals Aa·kb²·Fs²/(8π·Ks·Cs·Qs²). -/
theorem jump_count_expression_quadratic_in_deposited_heat (Fs Ks Cs Qs Aa kb : ℝ) (hFs : 0 < Fs) (hKs : 0 < Ks) (hCs : 0 < Cs) (hQs : 0 < Qs)
    (hAa : 0 < Aa) (hkb : 0 < kb) :
    Aa * π * (kb * Fs / (π * Cs * Qs)) * (kb * Fs / (4 * π * Ks * Qs)) / 2 = Aa * kb ^ 2 * Fs ^ 2 / (8 * π * Ks * Cs * Qs ^ 2) := by
  field_simp
  ring

/-- With t₁ = Fs/(4π·Ks·th) the time at which the axis cools to th, the expression 4πD·t₁²/4 for the time integral of the area hotter than th equals Fs²/(16π·Ks·Cs·th²). -/
theorem area_time_expression_above_threshold (Fs Ks Cs th : ℝ) (hFs : 0 < Fs) (hKs : 0 < Ks) (hCs : 0 < Cs) (hth : 0 < th) :
    4 * π * (Ks / Cs) * (Fs / (4 * π * Ks * th)) ^ 2 / 4 = Fs ^ 2 / (16 * π * Ks * Cs * th ^ 2) := by
  field_simp
  ring

/-- For the temperature θ = Qs/(kb·xi) as a function of xi, −(dθ/dxi)/θ³ equals (kb/Qs)²·xi. -/
theorem temperature_weight_in_reduced_inverse_temperature (Qs kb xi : ℝ) (hQs : 0 < Qs) (hkb : 0 < kb) (hxi : 0 < xi) :
    (-deriv (fun xi ↦ Qs / (kb * xi)) xi) / (Qs / (kb * xi)) ^ 3 = (kb / Qs) ^ 2 * xi := by
  have hder : HasDerivAt (fun xi ↦ Qs / (kb * xi)) _ xi :=
    (hasDerivAt_const _ Qs).fun_div ((hasDerivAt_id' _).const_mul kb) (by positivity)
  rw [hder.deriv]
  field_simp
  ring

/-- At the time t₀ = Cs·aa²/(4·Ks), the temperature of the line spike at distance r equals the Gaussian profile Fs/(π·Cs·aa²)·exp(−r²/aa²). -/
theorem line_spike_at_offset_time_eq_gaussian_profile (r Fs Ks Cs aa : ℝ) (hr : 0 < r) (hFs : 0 < Fs) (hKs : 0 < Ks) (hCs : 0 < Cs)
    (haa : 0 < aa) :
    Fs / (4 * π * Ks * (Cs * aa ^ 2 / (4 * Ks))) * exp ((-Cs) * r ^ 2 / (4 * Ks * (Cs * aa ^ 2 / (4 * Ks)))) = Fs / (π * Cs * aa ^ 2) * exp ((-r ^ 2) / aa ^ 2) := by
  field_simp

end ThermallyActivatedJumpsInACylindrical
